import Mathlib

/-!
# Position correlation of a damped harmonic mode: fluctuation–dissipation relation and equipartition value

A classical harmonic mode q of mass mo and natural angular frequency ω₀ is coupled linearly to a harmonic bath, which exerts the friction force −2·mo·G·dq/dt. Thus G is the decay rate of the amplitude. The mode is underdamped and oscillates with angular frequency w, where w² + G² = ω₀². The thermal energy k_BT is th, and t is the time delay. The response function, which is minus the Poisson bracket {q(t), q(0)}, is taken to be

Cd = exp(−G·t)·sin(w·t)/(mo·w).

The equilibrium position correlation K(t) = ⟨q(t)q(0)⟩ is determined by two premises: the fluctuation–dissipation theorem, dK/dt = −th·Cd, and equipartition, K(0) = th/(mo·ω₀²). The theorems check these two conditions for the expression

K(t) = th/(mo·(w² + G²))·exp(−G·t)·(cos(w·t) + (G/w)·sin(w·t)),

with mo, w, G and th positive.
-/

open Real

namespace PositionCorrelationOfADampedHarmonic

/-- For t > 0, the time derivative of the expression K(t) for the position correlation equals −th·Cd, minus the thermal energy times the response function. -/
theorem correlation_satisfies_fluctuation_dissipation (mo w t th G Cd : ℝ) (hmo : 0 < mo) (hw : 0 < w) (ht : 0 < t) (hth : 0 < th) (hG : 0 < G)
    (eCd : Cd = exp ((-G) * t) * sin (w * t) / (mo * w)) :
    deriv (fun t ↦ th / (mo * (w ^ 2 + G ^ 2)) * exp ((-G) * t) * (cos (w * t) + G / w * sin (w * t))) t = (-th) * Cd := by
  subst eCd
  have hder : HasDerivAt (fun t ↦ th / (mo * (w ^ 2 + G ^ 2)) * exp ((-G) * t) * (cos (w * t) + G / w * sin (w * t))) _ t :=
    (((hasDerivAt_id' _).const_mul (-G)).exp.const_mul (th / (mo * (w ^ 2 + G ^ 2)))).fun_mul (((hasDerivAt_id' _).const_mul w).cos.fun_add (((hasDerivAt_id' _).const_mul w).sin.const_mul (G / w)))
  rw [hder.deriv]
  field_simp
  ring

/-- At zero delay, the expression K(t) for the position correlation equals th/(mo·(w² + G²)), the mean square displacement given by equipartition. -/
theorem correlation_at_zero_delay_eq_equipartition_value (mo w th G : ℝ) (hmo : 0 < mo) (hw : 0 < w) (hth : 0 < th) (hG : 0 < G) :
    th / (mo * (w ^ 2 + G ^ 2)) * exp ((-G) * 0) * (cos (w * 0) + G / w * sin (w * 0)) = th / (mo * (w ^ 2 + G ^ 2)) := by
  norm_num

end PositionCorrelationOfADampedHarmonic
